import Mathlib

/-!
# Andreev Conductance of a Normal–Superconductor Junction

A phase-coherent normal wire with a scattering region ends on a spin-singlet superconductor. The normal Hamiltonian is invariant under time reversal, the temperature is zero and the bias tends to zero. No quasiparticle crosses the superconductor at energies inside the gap, so an arriving electron returns either as an electron or, by Andreev reflection, as a hole.

T is the transmission eigenvalue of the scattering region for one pair of modes (the eigenvalues come in equal pairs because of spin). The Andreev reflection probability is T²/(2 − T)². The pair contributes (4e²/h) T²/(2 − T)² to the junction conductance G_NS, and (2e²/h) T to the conductance G_N that the wire has with the superconductor in its normal state and the same transmission. Here e is the elementary charge and h is Planck's constant.
-/

open Real

namespace AndreevConductanceOfANormalSuperconductor

/-- The contribution of one pair of modes to 2G_N − G_NS, in units of 4e²/h, equals T(1 − T)(4 − T)/(2 − T)². -/
theorem two_normal_sub_andreev_conductance_per_mode_pair (T : ℝ) (hT : 0 < T) (hne : (2 - T) ^ 2 ≠ 0) :
    T - T ^ 2 / (2 - T) ^ 2 = T * (1 - T) * (4 - T) / (2 - T) ^ 2 := by
  grind

/-- The logarithmic derivative of the Andreev reflection probability, d ln[T²/(2 − T)²]/d ln T, equals 4/(2 − T). -/
theorem log_derivative_andreev_reflection_probability (T : ℝ) (hT : 0 < T) (hne : (2 - T) ^ 2 ≠ 0) (hne1 : 2 - T ≠ 0) :
    T * deriv (fun T ↦ log (T ^ 2 / (2 - T) ^ 2)) T = 4 / (2 - T) := by
  have hder : HasDerivAt (fun T ↦ log (T ^ 2 / (2 - T) ^ 2)) _ T :=
    (((hasDerivAt_id' _).fun_pow 2).fun_div (((hasDerivAt_id' _).const_sub 2).fun_pow 2) hne).log (by positivity)
  rw [hder.deriv]
  field_simp
  ring

end AndreevConductanceOfANormalSuperconductor
